import Mathlib

/-!
# Conversion time and timing error of a Vernier delay line

A Vernier time-to-digital converter measures the interval u between a start edge, sent down a slow delay line, and a stop edge, sent down a fast one. Each stage has mean delay tb in the fast line and tb + D in the slow line, so D is the time step. An ideal arbiter in each stage compares the arrivals. The code k counts the stages where the start edge arrives no later than the stop edge, and is reported as the time (k + 1/2)·D. Covering the range TR takes TR/D stages, assumed a whole number. The conversion time runs from the start edge until both edges have passed the last stage, without jitter. With jitter, all element delays are independent Gaussian variables with standard deviation sj, and the arbiters' thresholds are assumed to stay ordered. The theorems treat k and D as positive real numbers.
-/

open Real

namespace ConversionTimeAndTimingErrorOf

/-- The conversion time, written as TR/D stages times the slow-line delay tb + D, equals TR·(1 + tb/D). -/
theorem conversion_time_in_terms_of_range_and_step (D TR tb : ℝ) (hD : 0 < D) (hTR : 0 < TR) (htb : 0 < tb) :
    TR / D * (tb + D) = TR * (1 + tb / D) := by
  field_simp
  ring

/-- At fixed range TR and fast-line delay tb, the derivative of the conversion time TR·(1 + tb/D) with respect to the step D is −TR·tb/D². -/
theorem derivative_of_conversion_time_with_respect_to_step (D TR tb : ℝ) (hD : 0 < D) (hTR : 0 < TR) (htb : 0 < tb) :
    deriv (fun D ↦ TR * (1 + tb / D)) D = (-TR) * tb / D ^ 2 := by
  have hder : HasDerivAt (fun D ↦ TR * (1 + tb / D)) _ D :=
    (((hasDerivAt_const _ tb).fun_div (hasDerivAt_id' _) (by positivity)).const_add 1).const_mul TR
  rw [hder.deriv]
  ring

/-- The expression D²/12 + (2k + 1)·sj² for the mean square error of code k equals the quantisation term D²/12 plus 2·sj² times the reported time (k + 1/2)·D divided by the step D. -/
theorem mean_square_error_of_code_in_terms_of_reported_time (D sj k : ℝ) (hD : 0 < D) (hsj : 0 < sj) (hk : 0 < k) :
    D ^ 2 / 12 + (2 * k + 1) * sj ^ 2 = D ^ 2 / 12 + 2 * sj ^ 2 * ((k + 1 / 2) * D) / D := by
  field_simp

/-- For a true interval u, raising the code from k − 1 to k changes the squared error of the reported time by 2·D·(k·D − u). -/
theorem change_of_squared_error_between_adjacent_codes (D u k : ℝ) (hD : 0 < D) (hk : 0 < k) :
    ((k + 1 / 2) * D - u) ^ 2 - ((k - 1 / 2) * D - u) ^ 2 = 2 * D * (k * D - u) := by
  ring

end ConversionTimeAndTimingErrorOf
